import Mathlib

/-!
# Quantum back-action limit of sideband cooling

A cavity (energy decay rate κ), driven with detuning Δ < 0 and vacuum input noise, cools a mechanical mode (angular frequency Ω, energy damping rate γ) through linearised coupling g. Here s = κ/(2Ω), d = −Δ/Ω, y = g/Ω; Cc = 4g²/(κγ) is the cooperativity, nb the bath occupation.

For weak coupling and γ = 0, golden-rule rates give the back-action occupation nba, with minimum nmin = (d0−1)/2 at d = d0 = √(1+s²).

For finite coupling and γ = 0, stability requires eta = 4dy²/(s²+d²) < 1. The expressions for the steady-state covariances vxx = ⟨x²⟩, vpp = ⟨p²⟩, vxX = ⟨xX⟩ are taken as given; x, p are the dimensionless mechanical quadratures, X the cavity amplitude quadrature. At d = d0, gs2 and g22 are the values of y² at the instability threshold and at the finite-coupling crossover, respectively.
-/

open Real

namespace QuantumBackActionLimitOfSideband

/-- The back-action occupation nba = [s² + (1 − d)²]/(4d) can be written as (d0²/d + d)/4 − 1/2. -/
theorem backaction_occupation_in_terms_of_optimum_detuning (s d d0 nba : ℝ) (hs : 0 < s) (hd : 0 < d) (ed0 : d0 = √(1 + s ^ 2))
    (enba : nba = (s ^ 2 + (1 - d) ^ 2) / (4 * d)) :
    nba = (d0 ^ 2 / d + d) / 4 - 1 / 2 := by
  subst enba ed0
  field_simp
  rw [Real.sq_sqrt (by positivity)]
  ring

/-- The weak-coupling occupation at d = d0 with the bath included, (Cc·nmin + d0·nb)/(Cc + d0), has derivative −(nb − nmin)/d0 with respect to the cooperativity Cc at Cc = 0. -/
theorem occupation_slope_at_zero_cooperativity (s nb d0 nmin : ℝ) (hs : 0 < s) (hnb : 0 < nb) (hne : 0 + √(1 + s ^ 2) ≠ 0)
    (ed0 : d0 = √(1 + s ^ 2)) (enmin : nmin = (d0 - 1) / 2) :
    deriv (fun Cc ↦ (Cc * ((√(1 + s ^ 2) - 1) / 2) + √(1 + s ^ 2) * nb) / (Cc + √(1 + s ^ 2))) 0 = (-(nb - nmin)) / d0 := by
  subst enmin ed0
  have hder : HasDerivAt (fun Cc ↦ (Cc * ((√(1 + s ^ 2) - 1) / 2) + √(1 + s ^ 2) * nb) / (Cc + √(1 + s ^ 2))) _ 0 :=
    (((hasDerivAt_id' _).mul_const ((√(1 + s ^ 2) - 1) / 2)).add_const (√(1 + s ^ 2) * nb)).fun_div ((hasDerivAt_id' _).add_const (√(1 + s ^ 2))) (by positivity)
  rw [hder.deriv]
  field_simp
  ring

/-- Given the covariances vpp = nba + 1/2, vxX = y/[2(1 − eta)] and vxx = vpp + 2y·vxX, with eta ≠ 1, the phonon number (vxx + vpp − 1)/2 equals nba + y²/[2(1 − eta)]. -/
theorem finite_coupling_occupation_from_covariances (s d y eta nba vpp vxX vxx : ℝ) (hs : 0 < s) (hd : 0 < d) (hy : 0 < y)
    (hne : 2 * (1 - eta) ≠ 0) (eeta : eta = 4 * d * y ^ 2 / (s ^ 2 + d ^ 2))
    (enba : nba = (s ^ 2 + (1 - d) ^ 2) / (4 * d)) (evpp : vpp = nba + 1 / 2)
    (evxX : vxX = y / (2 * (1 - eta))) (evxx : vxx = vpp + 2 * y * vxX) :
    (vxx + vpp - 1) / 2 = nba + y ^ 2 / (2 * (1 - eta)) := by
  subst evxx evxX evpp enba eeta
  ring

/-- At d = d0, the stability parameter 4·d0·y²/(s² + d0²) equals y²/gs2, where gs2 = (1 + 2s²)/(4·d0). -/
theorem stability_parameter_at_optimum_detuning (s y d0 gs2 : ℝ) (hs : 0 < s) (hy : 0 < y) (ed0 : d0 = √(1 + s ^ 2))
    (egs2 : gs2 = (1 + 2 * s ^ 2) / (4 * d0)) :
    4 * d0 * y ^ 2 / (s ^ 2 + d0 ^ 2) = y ^ 2 / gs2 := by
  subst egs2 ed0
  field_simp
  rw [Real.sq_sqrt (by positivity)]
  ring

/-- At d = d0, the finite-coupling addition to the phonon number, y²/[2(1 − y²/gs2)], equals nmin when y² takes the value g22 given by 1/g22 = 1/(2·nmin) + 1/gs2. The denominators are assumed nonzero. -/
theorem finite_coupling_term_equals_minimum_occupation_at_crossover (s d0 gs2 nmin g22 : ℝ) (hs : 0 < s) (hne : 1 / (2 * nmin) + 1 / gs2 ≠ 0)
    (hne1 : 2 * nmin ≠ 0) (hne2 : 2 * (1 - g22 / gs2) ≠ 0) (ed0 : d0 = √(1 + s ^ 2))
    (egs2 : gs2 = (1 + 2 * s ^ 2) / (4 * d0)) (enmin : nmin = (d0 - 1) / 2)
    (eg22 : g22 = 1 / (1 / (2 * nmin) + 1 / gs2)) :
    g22 / (2 * (1 - g22 / gs2)) = nmin := by
  subst eg22 enmin egs2 ed0
  grind

end QuantumBackActionLimitOfSideband
